import Mathlib

/-!
# Effect of ion masses on the LO–TO splitting in fluorite-type ZrO₂

In a harmonic model of cubic ZrO₂ (fluorite structure), the total LO–TO splitting S is the sum of ω_LO² − ω_TO² over the zone-centre modes. It is taken as S = C/μ, with 1/μ = 1/M + 1/(2m) for cation mass M and oxygen mass m. The factor C depends on the Born charge, the electronic permittivity and the cell volume, which are held fixed, so S changes in the same ratio as 1/μ.

MA is the original cation mass and mo the original oxygen mass. MB is the cation mass after every cation has been substituted, and mp2 is the oxygen mass after every oxygen has been replaced by another isotope. All masses are positive.
-/

open Real

namespace EffectOfIonMassesOnThe

/-- When the mass of every cation changes from MA to MB at fixed oxygen mass mo, the relative change of the total splitting, ΔS/S, is −2mo/(MA + 2mo) · (1 − MA/MB). -/
theorem relative_splitting_change_of_cation_mass (MA MB mo : ℝ) (hMA : 0 < MA) (hMB : 0 < MB) (hmo : 0 < mo) :
    (1 / MB + 1 / (2 * mo)) / (1 / MA + 1 / (2 * mo)) - 1 = (-2) * mo / (MA + 2 * mo) * (1 - MA / MB) := by
  field_simp
  ring

/-- When the mass of every oxygen changes from mo to mp2 at fixed cation mass MA, the relative change of the total splitting, ΔS/S, is −MA/(MA + 2mo) · (1 − mo/mp2). -/
theorem relative_splitting_change_of_oxygen_mass (MA mo mp2 : ℝ) (hMA : 0 < MA) (hmo : 0 < mo) (hmp2 : 0 < mp2) :
    (1 / MA + 1 / (2 * mp2)) / (1 / MA + 1 / (2 * mo)) - 1 = (-MA) / (MA + 2 * mo) * (1 - mo / mp2) := by
  field_simp
  ring

end EffectOfIonMassesOnThe
